import Mathlib

/-!
# Sensitivity of a CCD's single-frame SNR to read noise and photoresponse non-uniformity

A CCD is uniformly lit, and a single frame is read out. Dark signal is zero, the offset has been subtracted, and no pixel clips. Each pixel responds linearly, its electron count is Poisson distributed about its own mean, and the read noise has mean zero and is independent of the count. The mean signal per pixel is x, in electrons, and s is the rms read noise, in electrons. The relative photoresponse non-uniformity p is the standard deviation of the pixel response divided by its mean. The variance of the pixel values in the frame is then taken as s² + x + p²x², the sum of read noise, shot noise and fixed pattern. The signal-to-noise ratio (SNR) is x / √(s² + x + p²x²), and log is the natural logarithm.
-/

open Real

namespace SensitivityOfACcdSSingle

/-- The derivative of ln SNR with respect to ln s, at fixed signal and non-uniformity, is minus the read-noise share of the variance. -/
theorem log_derivative_snr_read_noise_eq_neg_read_share (x s p : ℝ) (hx : 0 < x) (hs : 0 < s) (hp : 0 < p) :
    s * deriv (fun s ↦ log (x / √(s ^ 2 + x + p ^ 2 * x ^ 2))) s = (-s ^ 2) / (s ^ 2 + x + p ^ 2 * x ^ 2) := by
  have hder : HasDerivAt (fun s ↦ log (x / √(s ^ 2 + x + p ^ 2 * x ^ 2))) _ s :=
    ((hasDerivAt_const _ x).fun_div (((((hasDerivAt_id' _).fun_pow 2).add_const x).add_const (p ^ 2 * x ^ 2)).sqrt (by positivity)) (by positivity)).log (by positivity)
  rw [hder.deriv]
  field_simp
  rw [Real.sq_sqrt (by positivity)]
  ring

/-- The derivative of ln SNR with respect to ln p, at fixed signal and read noise, is minus the fixed-pattern share of the variance. -/
theorem log_derivative_snr_non_uniformity_eq_neg_fixed_pattern_share (x s p : ℝ) (hx : 0 < x) (hs : 0 < s) (hp : 0 < p) :
    p * deriv (fun p ↦ log (x / √(s ^ 2 + x + p ^ 2 * x ^ 2))) p = (-p ^ 2) * x ^ 2 / (s ^ 2 + x + p ^ 2 * x ^ 2) := by
  have hder : HasDerivAt (fun p ↦ log (x / √(s ^ 2 + x + p ^ 2 * x ^ 2))) _ p :=
    ((hasDerivAt_const _ x).fun_div (((((hasDerivAt_id' _).fun_pow 2).mul_const (x ^ 2)).const_add (s ^ 2 + x)).sqrt (by positivity)) (by positivity)).log (by positivity)
  rw [hder.deriv]
  field_simp
  rw [Real.sq_sqrt (by positivity)]
  ring

end SensitivityOfACcdSSingle
